import Mathlib

/-!
# Sensitivity of the optimal trap lifetime to the charge-collection window

Filled traps beneath a transfer gate, one electron in each, emit independently from time zero with the same mean emission time and without recapture. Electrons released between the opening time ta and the closing time tb of a window form the delayed charge. The expected delayed charge is largest when the mean emission time equals (tb − ta) / log(tb / ta), where log is the natural logarithm. This expression for the optimal lifetime is taken as given here. The theorems give its logarithmic sensitivities, that is, the derivative of the logarithm of the optimal lifetime with respect to one window edge, multiplied by that edge time, with the other edge held fixed.
-/

open Real

namespace SensitivityOfTheOptimalTrapLifetime

/-- The logarithmic sensitivity of the optimal trap lifetime to the opening time of the window, at fixed closing time, is 1 / log(tb / ta) − ta / (tb − ta). -/
theorem optimal_lifetime_log_sensitivity_to_opening_time (ta tb : ℝ) (hta : 0 < ta) (htb : 0 < tb) (hne : log (tb / ta) ≠ 0) (hne1 : tb - ta ≠ 0) :
    ta * deriv (fun ta ↦ log ((tb - ta) / log (tb / ta))) ta = 1 / log (tb / ta) - ta / (tb - ta) := by
  have hder : HasDerivAt (fun ta ↦ log ((tb - ta) / log (tb / ta))) _ ta :=
    (((hasDerivAt_id' _).const_sub tb).fun_div (((hasDerivAt_const _ tb).fun_div (hasDerivAt_id' _) (by positivity)).log (by positivity)) hne).log (by positivity)
  rw [hder.deriv]
  field_simp
  ring

/-- The logarithmic sensitivity of the optimal trap lifetime to the closing time of the window, at fixed opening time, is tb / (tb − ta) − 1 / log(tb / ta). -/
theorem optimal_lifetime_log_sensitivity_to_closing_time (ta tb : ℝ) (hta : 0 < ta) (htb : 0 < tb) (hne : log (tb / ta) ≠ 0) (hne1 : tb - ta ≠ 0) :
    tb * deriv (fun tb ↦ log ((tb - ta) / log (tb / ta))) tb = tb / (tb - ta) - 1 / log (tb / ta) := by
  have hder : HasDerivAt (fun tb ↦ log ((tb - ta) / log (tb / ta))) _ tb :=
    (((hasDerivAt_id' _).sub_const ta).fun_div (((hasDerivAt_id' _).div_const ta).log (by positivity)) hne).log (by positivity)
  rw [hder.deriv]
  field_simp

end SensitivityOfTheOptimalTrapLifetime
